import Mathlib

/-!
# Pressure dependence of the saturation time of a deep trench in atomic layer deposition

A dilute precursor in an ideal, isothermal carrier gas diffuses into a deep trench of depth Hs and width bs. The side walls react instantly and saturate at Nw molecules per unit area. Pv is the total pressure, ys the precursor mole fraction, and kTs Boltzmann's constant times temperature. The precursor number density at the mouth is n₀ = ys·Pv/kTs.

The diffusivity D obeys the Bosanquet relation 1/D = 1/DKs + Pv/Bs, where DKs is the Knudsen diffusivity and Bs is total pressure times molecular diffusivity; both are independent of pressure. Neglecting precursor storage in the gas (the quasi-steady approximation), a sharp reaction front reaches the bottom at the saturation time Nw·Hs²/(bs·D·n₀). The theorems take these expressions as given, with all quantities positive.
-/

open Real

namespace PressureDependenceOfTheSaturationTime

/-- The product D·n₀ of the Bosanquet diffusivity and the precursor density at the mouth equals (ys·Bs/kTs)·Pv/(Pv + Bs/DKs), where Bs/DKs is the crossover pressure at which the Knudsen and molecular diffusivities are equal. -/
theorem diffusivity_times_mouth_density_eq (kTs ys Pv DKs Bs : ℝ) (hkTs : 0 < kTs) (hys : 0 < ys) (hPv : 0 < Pv) (hDKs : 0 < DKs)
    (hBs : 0 < Bs) :
    ys * Pv / kTs / (1 / DKs + Pv / Bs) = ys * Bs / kTs * Pv / (Pv + Bs / DKs) := by
  field_simp
  ring

/-- At fixed mole fraction, temperature and other parameters, the derivative of the quasi-steady saturation time with respect to the total pressure Pv is −Nw·Hs²·kTs/(bs·ys·DKs·Pv²). -/
theorem deriv_quasi_steady_saturation_time_wrt_pressure (Hs bs Nw kTs ys Pv DKs Bs : ℝ) (hHs : 0 < Hs) (hbs : 0 < bs) (hNw : 0 < Nw)
    (hkTs : 0 < kTs) (hys : 0 < ys) (hPv : 0 < Pv) (hDKs : 0 < DKs) (hBs : 0 < Bs) :
    deriv (fun Pv ↦ Nw * Hs ^ 2 * (1 / DKs + Pv / Bs) / (bs * ys * Pv / kTs)) Pv = (-Nw) * Hs ^ 2 * kTs / (bs * ys * DKs * Pv ^ 2) := by
  have hder : HasDerivAt (fun Pv ↦ Nw * Hs ^ 2 * (1 / DKs + Pv / Bs) / (bs * ys * Pv / kTs)) _ Pv :=
    ((((hasDerivAt_id' _).div_const Bs).const_add (1 / DKs)).const_mul (Nw * Hs ^ 2)).fun_div (((hasDerivAt_id' _).const_mul (bs * ys)).div_const kTs) (by positivity)
  rw [hder.deriv]
  field_simp
  ring

end PressureDependenceOfTheSaturationTime
